import Mathlib

/-!
# Height distribution and roughness of a film growing from random catalytic sites

A plated film grows on a plane from point sites, Poisson distributed with density N. All sites start together and grow isotropically at the same speed, so the deposit is a union of hemispheres of common radius R. Lengths are measured in units of ℓ = 1/√(πN): x = R/ℓ is the reduced growth radius, and z is a height above the substrate divided by ℓ.

The following results of this model are taken as given. For 0 ≤ z ≤ x, the fraction of the area with reduced height at most z is exp(z² − x²). The mean square reduced height is x² − 1 + exp(−x²). The mean reduced height is x − f, where f stands for Dawson's function F(x) = exp(−x²) ∫₀ˣ exp(τ²) dτ; the theorem containing f treats it as an arbitrary positive number.
-/

open Real

namespace HeightDistributionAndRoughnessOfA

/-- For positive x and z, the derivative of exp(z² − x²) with respect to z is 2z·exp(z² − x²). For z < x, this is the density of reduced heights obtained from the cumulative area fraction. -/
theorem height_density_eq_deriv_area_fraction (x z : ℝ) (hx : 0 < x) (hz : 0 < z) :
    deriv (fun z ↦ exp (z ^ 2 - x ^ 2)) z = 2 * z * exp (z ^ 2 - x ^ 2) := by
  have hder : HasDerivAt (fun z ↦ exp (z ^ 2 - x ^ 2)) _ z :=
    (((hasDerivAt_id' _).fun_pow 2).sub_const (x ^ 2)).exp
  rw [hder.deriv]
  ring

/-- The mean square reduced height x² − 1 + exp(−x²) minus the square of the mean reduced height x − f equals 2xf − f² − 1 + exp(−x²), the expression for the squared rms roughness in units of ℓ². -/
theorem reduced_height_variance_from_moments (x f : ℝ) (hx : 0 < x) (hf : 0 < f) :
    x ^ 2 - 1 + exp (-x ^ 2) - (x - f) ^ 2 = 2 * x * f - f ^ 2 - 1 + exp (-x ^ 2) := by
  ring

end HeightDistributionAndRoughnessOfA
